import Mathlib

/-!
# Diffusion-controlled growth of a single hemispherical nucleus

A metal is deposited from solution as a hemispherical nucleus on a flat inert electrode. The nucleus is alone and starts with radius zero. The metal ion moves by diffusion only, and its concentration is zero at the surface of the deposit. Around the nucleus, the concentration is taken to be the steady profile that belongs to the momentary radius.

cs is the bulk concentration of the metal ion in moles per volume, Ds its diffusion coefficient, and vs the molar volume of the deposit. r0 is the radius of the hemisphere at the moment considered, rr the distance from its centre, and w the age of the nucleus. The steady profile is cs · (1 − r0/rr), and the radius at age w is √(2 · Ds · cs · vs · w).
-/

open Real

namespace DiffusionControlledGrowthOfASingle

/-- The steady concentration profile around the nucleus has, at the surface of the deposit, a radial gradient equal to the bulk concentration divided by the radius of the nucleus. -/
theorem concentration_gradient_at_nucleus_surface (r0 cs : ℝ) (hr0 : 0 < r0) (hcs : 0 < cs) :
    deriv (fun rr ↦ cs * (1 - r0 / rr)) r0 = cs / r0 := by
  have hder : HasDerivAt (fun rr ↦ cs * (1 - r0 / rr)) _ r0 :=
    (((hasDerivAt_const _ r0).fun_div (hasDerivAt_id' _) (by positivity)).const_sub 1).const_mul cs
  rw [hder.deriv]
  field_simp
  ring

/-- The radius √(2 · Ds · cs · vs · w) grows with age at a rate equal to the product of molar volume, diffusion coefficient and bulk concentration, divided by the radius at that age. -/
theorem growth_rate_of_nucleus_radius (w cs Ds vs : ℝ) (hw : 0 < w) (hcs : 0 < cs) (hDs : 0 < Ds) (hvs : 0 < vs) :
    deriv (fun w ↦ √(2 * Ds * cs * vs * w)) w = vs * Ds * cs / √(2 * Ds * cs * vs * w) := by
  have hder : HasDerivAt (fun w ↦ √(2 * Ds * cs * vs * w)) _ w :=
    ((hasDerivAt_id' _).const_mul (2 * Ds * cs * vs)).sqrt (by positivity)
  rw [hder.deriv]
  ring

end DiffusionControlledGrowthOfASingle
